import Mathlib

/-!
# Response of the harpoon cross section to the attraction coefficient and the collision energy

A structureless electron donor and acceptor collide classically with centre-of-mass energy Es. Dq is the gap, the donor's ionization energy minus the acceptor's electron affinity, and Kq = e²/(4πε₀). At separation R the covalent curve is −Cq/R⁶, and the ionic curve is Dq − Kq/R − Cq/R⁶. Es, Cq, Dq and Kq are all positive. The pair approaches on the covalent curve and reacts exactly when it reaches the crossing at the harpoon radius Rc = Kq/Dq.

Let U = Cq/Rc⁶ = Cq·Dq⁶/Kq⁶. For Es ≥ 2U no outer centrifugal barrier intervenes, and the cross section is

σ = πRc²(1 + U/Es) = π·Kq²/Dq² + π·Cq·Dq⁴/(Es·Kq⁴).

The theorems take this expression as given and compute its response exponents p·∂(ln σ)/∂p for p = Cq and p = Es, in terms of q = (Es − 2U)/(Es + U). Here log is the natural logarithm.
-/

open Real

namespace ResponseOfTheHarpoonCrossSection

/-- For σ = πRc²(1 + U/Es), the response exponent to the attraction coefficient Cq, with Es, Dq and Kq fixed, is Cq·∂(ln σ)/∂Cq = (1 − q)/3. -/
theorem cross_section_response_exponent_to_attraction_coefficient (Es Cq Dq Kq : ℝ) (hEs : 0 < Es) (hCq : 0 < Cq) (hDq : 0 < Dq) (hKq : 0 < Kq) :
    Cq * deriv (fun Cq ↦ log (π * Kq ^ 2 / Dq ^ 2 + π * Cq * Dq ^ 4 / (Es * Kq ^ 4))) Cq = (1 - (Es - 2 * Cq * Dq ^ 6 / Kq ^ 6) / (Es + Cq * Dq ^ 6 / Kq ^ 6)) / 3 := by
  have hder : HasDerivAt (fun Cq ↦ log (π * Kq ^ 2 / Dq ^ 2 + π * Cq * Dq ^ 4 / (Es * Kq ^ 4))) _ Cq :=
    (((((hasDerivAt_id' _).const_mul π).mul_const (Dq ^ 4)).div_const (Es * Kq ^ 4)).const_add (π * Kq ^ 2 / Dq ^ 2)).log (by positivity)
  rw [hder.deriv]
  field_simp
  ring

/-- For σ = πRc²(1 + U/Es), the response exponent to the collision energy Es, with Cq, Dq and Kq fixed, is Es·∂(ln σ)/∂Es = −(1 − q)/3. -/
theorem cross_section_response_exponent_to_collision_energy (Es Cq Dq Kq : ℝ) (hEs : 0 < Es) (hCq : 0 < Cq) (hDq : 0 < Dq) (hKq : 0 < Kq) :
    Es * deriv (fun Es ↦ log (π * Kq ^ 2 / Dq ^ 2 + π * Cq * Dq ^ 4 / (Es * Kq ^ 4))) Es = (-(1 - (Es - 2 * Cq * Dq ^ 6 / Kq ^ 6) / (Es + Cq * Dq ^ 6 / Kq ^ 6))) / 3 := by
  have hder : HasDerivAt (fun Es ↦ log (π * Kq ^ 2 / Dq ^ 2 + π * Cq * Dq ^ 4 / (Es * Kq ^ 4))) _ Es :=
    (((hasDerivAt_const _ (π * Cq * Dq ^ 4)).fun_div ((hasDerivAt_id' _).mul_const (Kq ^ 4)) (by positivity)).const_add (π * Kq ^ 2 / Dq ^ 2)).log (by positivity)
  rw [hder.deriv]
  field_simp
  ring

end ResponseOfTheHarpoonCrossSection
